import Mathlib

/-!
# Mode-coupling theory: two identities for the density-pair vertex and the shifted correlator

Identical classical particles form an isotropic fluid of number density rr. For wave vectors q = k + p, a = q̂·k and b = q̂·p are components along the unit vector q̂, so a + b = |q|. Sk and Sp are the structure factors at k and p; the direct correlation functions are c_k = (1 − 1/Sk)/rr and c_p = (1 − 1/Sp)/rr. With the convolution approximation for triplet correlations, the overlap of the fluctuating force with the density pair n_k n_p is proportional to a·Sp + b·Sk − (a + b)·Sk·Sp.

To compare its long-time limit with a solution g of the nonergodicity equation, the normalised density correlator is written φ = g + (1 − g)ψ. With Laplace variable s and tildes marking transforms, e = sψ̃(s), so sφ̃(s) = g + (1 − g)e. All theorem variables are real.
-/

open Real

namespace ModeCouplingTheoryTwoIdentitiesFor

/-- For positive a, b, Sk, Sp and density rr, the overlap expression a·Sp + b·Sk − (a + b)·Sk·Sp equals −rr·Sk·Sp·(a·c_k + b·c_p). -/
theorem pair_overlap_in_terms_of_direct_correlations (a b Sk Sp rr : ℝ) (ha : 0 < a) (hb : 0 < b) (hSk : 0 < Sk) (hSp : 0 < Sp) (hrr : 0 < rr) :
    a * Sp + b * Sk - (a + b) * Sk * Sp = (-rr) * Sk * Sp * (a * (1 - 1 / Sk) / rr + b * (1 - 1 / Sp) / rr) := by
  field_simp
  ring

/-- For positive g and e and nonzero denominators, the ratio sφ̃/(1 − sφ̃) with sφ̃ = g + (1 − g)e equals g/(1 − g) plus e/((1 − g)(1 − e)). -/
theorem shifted_correlator_ratio_splits (g e : ℝ) (hg : 0 < g) (he : 0 < e) (hne : 1 - g - (1 - g) * e ≠ 0) (hne1 : 1 - g ≠ 0)
    (hne2 : (1 - g) * (1 - e) ≠ 0) :
    (g + (1 - g) * e) / (1 - g - (1 - g) * e) = g / (1 - g) + e / ((1 - g) * (1 - e)) := by
  grind

end ModeCouplingTheoryTwoIdentitiesFor
